import Mathlib

/-!
# Constant-photovoltage measurement of the diffusion length with a depletion layer of finite width

A uniform, semi-infinite p-type wafer is illuminated in steady state at open circuit and low injection. Each entering photon makes one electron–hole pair. Quasi-Fermi levels are flat across the surface depletion layer, of width Ws, so constant photovoltage fixes Ws and the excess electron density nW at its edge. Beyond it, electrons have diffusion coefficient Ds and diffusion length Ls. The absorption coefficient is al; xs, xa, xb are absorption lengths (reciprocal absorption coefficients), xa and xb at the wavelength scan's ends. The entering photon flux holding the photovoltage constant is Ph = Φ₀/η, with Φ₀ constant and collection efficiency η = 1 − exp(−al·Ws)/(1 + al·Ls). At x = xs, xa, xb respectively, wsym, wsa, wsb denote w(x) = x(1 − exp(−Ws/x)), and fsym, fsa, fsb denote Ph/Φ₀. Lapps is the apparent diffusion length, dLs its shift from Ls.
-/

open Real

namespace ConstantPhotovoltageMeasurementOfTheDiffusion

/-- For al·Ls ≠ 1, the expression for the excess electron density in the neutral region takes the value nW at the depletion edge, at depth Ws. -/
theorem electron_density_at_depletion_edge (al Ls Ws Ds Ph nW : ℝ) (hal : 0 < al) (hLs : 0 < Ls) (hWs : 0 < Ws) (hDs : 0 < Ds)
    (hPh : 0 < Ph) (hnW : 0 < nW) (hne : Ds * (1 - al ^ 2 * Ls ^ 2) ≠ 0) :
    nW * exp ((-(Ws - Ws)) / Ls) + al * Ph * Ls ^ 2 * exp ((-al) * Ws) / (Ds * (1 - al ^ 2 * Ls ^ 2)) * (exp ((-al) * (Ws - Ws)) - exp ((-(Ws - Ws)) / Ls)) = nW := by
  norm_num

/-- At absorption length xs, the reciprocal of the collection efficiency, which is the normalized flux, equals (xs + Ls)/(Ls + w(xs)). -/
theorem normalized_flux_from_collection_efficiency (Ls Ws xs wsym fsym : ℝ) (hLs : 0 < Ls) (hWs : 0 < Ws) (hxs : 0 < xs)
    (hne : Ls + wsym ≠ 0) (hne1 : 1 - exp ((-(1 / xs)) * Ws) / (1 + 1 / xs * Ls) ≠ 0)
    (ewsym : wsym = xs * (1 - exp ((-Ws) / xs))) (efsym : fsym = (xs + Ls) / (Ls + wsym)) :
    1 / (1 - exp ((-(1 / xs)) * Ws) / (1 + 1 / xs * Ls)) = fsym := by
  subst efsym ewsym
  field_simp
  ring

/-- The collection efficiency and its thin-layer approximation exp(Ws/Ls)·Ls/(1/al + Ls) − al·Ws²/(2·Ls) have the same first derivative with respect to the depletion width Ws at Ws = 0. -/
theorem efficiency_and_approximation_have_same_width_derivative_at_zero (al Ls : ℝ) (hal : 0 < al) (hLs : 0 < Ls) :
    deriv (fun Ws ↦ 1 - exp ((-al) * Ws) / (1 + al * Ls)) 0 = deriv (fun Ws ↦ exp (Ws / Ls) * Ls / (1 / al + Ls) - al * Ws ^ 2 / (2 * Ls)) 0 := by
  have hder1 : HasDerivAt (fun Ws ↦ 1 - exp ((-al) * Ws) / (1 + al * Ls)) _ 0 :=
    (((hasDerivAt_id' _).const_mul (-al)).exp.div_const (1 + al * Ls)).const_sub 1
  have hder2 : HasDerivAt (fun Ws ↦ exp (Ws / Ls) * Ls / (1 / al + Ls) - al * Ws ^ 2 / (2 * Ls)) _ 0 :=
    ((((hasDerivAt_id' _).div_const Ls).exp.mul_const Ls).div_const (1 / al + Ls)).fun_sub ((((hasDerivAt_id' _).fun_pow 2).const_mul al).div_const (2 * Ls))
  rw [hder1.deriv, hder2.deriv]
  field_simp
  ring

/-- The straight line through the end readings (xa, fsa) and (xb, fsb) reaches zero flux at x = −Lapps. With no expansion in Ws, and for nonzero denominators, Lapps − Ls equals (xa + Ls)(xb + Ls)(wsa − wsb) divided by (xa + Ls)(Ls + wsb) − (xb + Ls)(Ls + wsa). -/
theorem exact_shift_of_apparent_diffusion_length (Ls Ws xa xb wsa fsa wsb fsb Lapps dLs : ℝ) (hLs : 0 < Ls) (hWs : 0 < Ws) (hxa : 0 < xa)
    (hxb : 0 < xb) (hne : Ls + wsa ≠ 0) (hne1 : Ls + wsb ≠ 0) (hne2 : fsa - fsb ≠ 0)
    (hne3 : (xa + Ls) * (Ls + wsb) - (xb + Ls) * (Ls + wsa) ≠ 0)
    (ewsa : wsa = xa * (1 - exp ((-Ws) / xa))) (efsa : fsa = (xa + Ls) / (Ls + wsa))
    (ewsb : wsb = xb * (1 - exp ((-Ws) / xb))) (efsb : fsb = (xb + Ls) / (Ls + wsb))
    (eLapps : Lapps = (fsb * xa - fsa * xb) / (fsa - fsb))
    (edLs : dLs = (xa + Ls) * (xb + Ls) * (wsa - wsb) / ((xa + Ls) * (Ls + wsb) - (xb + Ls) * (Ls + wsa))) :
    Lapps - Ls = dLs := by
  subst edLs eLapps efsb ewsb efsa ewsa
  grind

/-- Let g(xs) = (xa − xs)(xs − xb)/(2·Ls·xs·xa·xb), the leading-order gap between the line through the end readings and the normalized flux curve, divided by Ws². The derivative of g(xs) + xs with respect to xs is 1 at xs = √(xa·xb), so g is stationary there. -/
theorem leading_chord_gap_stationary_at_geometric_mean (Ls xa xb : ℝ) (hLs : 0 < Ls) (hxa : 0 < xa) (hxb : 0 < xb) :
    deriv (fun xs ↦ (xa - xs) * (xs - xb) / (2 * Ls * xs * xa * xb) + xs) (√(xa * xb)) = 1 := by
  have hder : HasDerivAt (fun xs ↦ (xa - xs) * (xs - xb) / (2 * Ls * xs * xa * xb) + xs) _ (√(xa * xb)) :=
    ((((hasDerivAt_id' _).const_sub xa).fun_mul ((hasDerivAt_id' _).sub_const xb)).fun_div ((((hasDerivAt_id' _).const_mul (2 * Ls)).mul_const xa).mul_const xb) (by positivity)).fun_add (hasDerivAt_id' _)
  rw [hder.deriv]
  grind

end ConstantPhotovoltageMeasurementOfTheDiffusion
